import Mathlib

/-!
# Field-assisted growth of a nitride film on silicon

A planar nitride film of thickness x grows on silicon by thermally activated ion entry, which is the slow step. A constant voltage drops entirely across the film, and its field is uniform. The field lowers the entry barrier from its zero-field value W to W − A/x, where A is the product of the magnitude of the ion charge, the distance from well to saddle point along the electric force, and the magnitude of the voltage. The growth rate is u · exp(−(W − A/x)/th). Here th is Boltzmann's constant times the temperature, and u is the number of entry sites per unit area times the film volume per ion times the attempt frequency. A gain smaller than d during a hold of duration t does not count as growth. The limiting thickness A/(W − th · log(u · t/d)) is the thickness at which the growth rate equals d/t.
-/

open Real

namespace FieldAssistedGrowthOfANitride

/-- The derivative of the growth rate with respect to the film thickness x is −A/(th · x²) times the growth rate. -/
theorem deriv_growth_rate_wrt_thickness (x W A u th : ℝ) (hx : 0 < x) (hW : 0 < W) (hA : 0 < A) (hu : 0 < u) (hth : 0 < th) :
    deriv (fun x ↦ u * exp ((-(W - A / x)) / th)) x = (-A) / (th * x ^ 2) * u * exp ((-(W - A / x)) / th) := by
  have hder : HasDerivAt (fun x ↦ u * exp ((-(W - A / x)) / th)) _ x :=
    ((((hasDerivAt_const _ A).fun_div (hasDerivAt_id' _) (by positivity)).const_sub W).fun_neg.div_const th).exp.const_mul u
  rw [hder.deriv]
  ring

/-- The hold time t times the derivative of the limiting thickness with respect to t, at fixed permitted gain d, equals th times the square of the limiting thickness, divided by A. -/
theorem hold_time_mul_deriv_limiting_thickness (W A u th t d : ℝ) (hW : 0 < W) (hA : 0 < A) (hu : 0 < u) (hth : 0 < th) (ht : 0 < t)
    (hd : 0 < d) (hne : W - th * log (u * t / d) ≠ 0) :
    t * deriv (fun t ↦ A / (W - th * log (u * t / d))) t = th * (A / (W - th * log (u * t / d))) ^ 2 / A := by
  have hder : HasDerivAt (fun t ↦ A / (W - th * log (u * t / d))) _ t :=
    (hasDerivAt_const _ A).fun_div ((((((hasDerivAt_id' _).const_mul u).div_const d).log (by positivity)).const_mul th).const_sub W) hne
  rw [hder.deriv]
  field_simp
  ring

end FieldAssistedGrowthOfANitride
